import Mathlib

/-!
# Photon correlation at bright and dark fringes of two independent driven emitters

Two identical, independent two-level emitters at fixed positions are driven by one laser with Rabi frequency Ω > 0 and detuning δ. Each decays at rate Γ, without pure dephasing, and is in its stationary state. The variable s > 0 is the saturation parameter, s = 2Ω²/(Γ² + 4δ²). A detector receives one mode of their fluorescence, coupled equally to both emitters, and no laser light. The mean photon rate is proportional to 1 + V cos φ, where φ is the relative phase of the two emitters' light at the detector and V = 1/(1 + s) is the fringe visibility. The normalized equal-time intensity correlation is g⁽²⁾(0) = 1/(1 + V cos φ)². These expressions are taken as given; the theorems simplify g⁽²⁾(0) at a bright fringe (cos φ = 1) and a dark fringe (cos φ = −1).
-/

open Real

namespace PhotonCorrelationAtBrightAndDark

/-- For s > 0 and visibility V = 1/(1 + s), the bright-fringe expression 1/(1 + V)² for g⁽²⁾(0) equals ((1 + s)/(2 + s))². -/
theorem g2_at_bright_fringe_in_terms_of_saturation (s : ℝ) (hs : 0 < s) :
    1 / (1 + 1 / (1 + s)) ^ 2 = ((1 + s) / (2 + s)) ^ 2 := by
  field_simp
  ring

/-- For s > 0 and visibility V = 1/(1 + s), with (1 − V)² nonzero, the dark-fringe expression 1/(1 − V)² for g⁽²⁾(0) equals ((1 + s)/s)². -/
theorem g2_at_dark_fringe_in_terms_of_saturation (s : ℝ) (hs : 0 < s) (hne : (1 - 1 / (1 + s)) ^ 2 ≠ 0) :
    1 / (1 - 1 / (1 + s)) ^ 2 = ((1 + s) / s) ^ 2 := by
  grind

end PhotonCorrelationAtBrightAndDark
